import Mathlib

/-!
# Two strictly correlated electrons: partner positions, zero-point frequencies and Yukawa interaction

Two strictly correlated electrons with prescribed density n (∫n = 2) repel at distance D; ħ, mass and Coulomb prefactor are 1.

On a line, r is one electron's position and nratio is n(r)/n(−1/r) for n(r) = 2/(π(1+r²)).

In three dimensions, r is one electron's radius, ns = 3/(2π(1+r³)²) the model density and Ns = 2r³/(1+r³) the electron number inside r. The partner sits opposite, at radius ff = 1/r, with slope fp = d(ff)/dr. The squared transverse and radial zero-point frequencies for Coulomb repulsion 1/D are omt2 and omr2; their expressions in r, ff and fp are premises.

On a uniform segment of length Lx, the electrons are Lx/2 apart and interact through the Yukawa potential exp(−kD)/D, with inverse screening length k and y = k·Lx/2. Vform = 2exp(−y)/Lx is the closed form of their strictly correlated interaction energy.
-/

open Real

namespace TwoStrictlyCorrelatedElectronsPartnerPositions

/-- For the density n(r) = 2/(π(1+r²)) on a line and r > 0, the slope of the partner position f(r) = −1/r equals the density ratio n(r)/n(f(r)). -/
theorem lorentzian_partner_slope_eq_density_ratio (r nratio : ℝ) (hr : 0 < r) (hne : 2 / (π * (1 + ((-1) / r) ^ 2)) ≠ 0)
    (hne1 : π * (1 + ((-1) / r) ^ 2) ≠ 0)
    (enratio : nratio = 2 / (π * (1 + r ^ 2)) / (2 / (π * (1 + ((-1) / r) ^ 2)))) :
    deriv (fun r ↦ (-1) / r) r = nratio := by
  subst enratio
  have hder : HasDerivAt (fun r ↦ (-1) / r) _ r :=
    (hasDerivAt_const _ (-1)).fun_div (hasDerivAt_id' _) (by positivity)
  rw [hder.deriv]
  field_simp
  ring

/-- For the spherical model density, the electron numbers inside the radius r > 0 and inside the partner radius 1/r add up to 2. -/
theorem enclosed_electron_numbers_sum_to_two (r Ns ff : ℝ) (hr : 0 < r) (eNs : Ns = 2 * r ^ 3 / (1 + r ^ 3)) (eff : ff = 1 / r) :
    Ns + 2 * ff ^ 3 / (1 + ff ^ 3) = 2 := by
  subst eff eNs
  field_simp
  ring

/-- For the spherical model density n and r > 0, the partner radius f = 1/r satisfies df/dr = −r²n(r)/(f²n(f)). -/
theorem partner_radius_slope_eq_neg_radial_density_ratio (r ff fp ns : ℝ) (hr : 0 < r) (eff : ff = 1 / r) (efp : fp = deriv (fun r ↦ 1 / r) r)
    (ens : ns = 3 / (2 * π * (1 + r ^ 3) ^ 2)) :
    fp = (-r ^ 2) * ns / (ff ^ 2 * 3 / (2 * π * (1 + ff ^ 3) ^ 2)) := by
  subst ens efp eff
  have hder : HasDerivAt (fun r ↦ 1 / r) _ r :=
    (hasDerivAt_const _ 1).fun_div (hasDerivAt_id' _) (by positivity)
  rw [hder.deriv]
  field_simp
  ring

/-- With the partner at radius f = 1/r and r > 0, the squared transverse frequency (r²+f²)/(rf(r+f)³) equals r(1+r⁴)/(1+r²)³. -/
theorem transverse_frequency_sq_closed_form (r ff omt2 : ℝ) (hr : 0 < r) (eff : ff = 1 / r)
    (eomt2 : omt2 = (r ^ 2 + ff ^ 2) / (r * ff * (r + ff) ^ 3)) :
    omt2 = r * (1 + r ^ 4) / (1 + r ^ 2) ^ 3 := by
  subst eomt2 eff
  field_simp
  ring

/-- For Coulomb repulsion with the partner at radius 1/r and r > 0, the squared radial frequency is twice the squared transverse frequency. -/
theorem radial_frequency_sq_eq_twice_transverse_sq (r ff fp omr2 omt2 : ℝ) (hr : 0 < r) (hne : fp * (r + ff) ^ 3 ≠ 0) (eff : ff = 1 / r)
    (efp : fp = deriv (fun r ↦ 1 / r) r)
    (eomr2 : omr2 = (-2) * (1 + fp ^ 2) / (fp * (r + ff) ^ 3))
    (eomt2 : omt2 = (r ^ 2 + ff ^ 2) / (r * ff * (r + ff) ^ 3)) :
    omr2 = 2 * omt2 := by
  subst eomt2 eomr2 efp eff
  have hder : HasDerivAt (fun r ↦ 1 / r) _ r :=
    (hasDerivAt_const _ 1).fun_div (hasDerivAt_id' _) (by positivity)
  rw [hder.deriv]
  field_simp
  ring

/-- For D > 0 and k > 0, the derivative of the Yukawa potential exp(−kD)/D with respect to the distance D is −(1+kD)exp(−kD)/D². -/
theorem yukawa_potential_derivative (D k : ℝ) (hD : 0 < D) (hk : 0 < k) :
    deriv (fun D ↦ exp ((-k) * D) / D) D = (-(1 + k * D)) * exp ((-k) * D) / D ^ 2 := by
  have hder : HasDerivAt (fun D ↦ exp ((-k) * D) / D) _ D :=
    ((hasDerivAt_id' _).const_mul (-k)).exp.fun_div (hasDerivAt_id' _) (by positivity)
  rw [hder.deriv]
  ring

/-- For Lx > 0 and y > 0, the Yukawa potential with inverse screening length 2y/Lx takes the value 2exp(−y)/Lx at the pair distance Lx/2. -/
theorem yukawa_energy_at_half_segment_length (Lx y Vform : ℝ) (hLx : 0 < Lx) (hy : 0 < y) (eVform : Vform = 2 * exp (-y) / Lx) :
    exp ((-(2 * y / Lx)) * (Lx / 2)) / (Lx / 2) = Vform := by
  subst eVform
  field_simp

end TwoStrictlyCorrelatedElectronsPartnerPositions
